import Mathlib

/-!
# Wall temperature rise during an exothermic clean

A polysilicon film of thickness hs is etched from a quartz furnace liner at the constant rate Rs (thickness per time). The liner receives the constant heat Qs per volume of film removed. It has one temperature through its thickness and the constant heat capacity Cs per area; the heat capacity of the film is neglected. Before the clean the liner is in thermal balance with its surroundings. During the clean the surroundings and any heater power stay unchanged, and the net heat loss per area grows by Hs times the temperature rise, with Hs constant. The time t is counted from the start of the clean, th is the liner temperature at time t minus its value before the clean, and dTs is this rise at the end of the clean. All areas refer to the area covered by film.
-/

open Real

namespace WallTemperatureRiseDuringAnExothermic

/-- At any time t > 0 during the clean, the temperature rise th = (Qs·Rs/Hs)·(1 − exp(−Hs·t/Cs)) satisfies the heat balance per area: Cs times the time derivative of the rise equals Qs·Rs − Hs·th. -/
theorem temperature_rise_satisfies_heat_balance (Qs Rs Hs Cs t th : ℝ) (hQs : 0 < Qs) (hRs : 0 < Rs) (hHs : 0 < Hs) (hCs : 0 < Cs)
    (ht : 0 < t) (eth : th = Qs * Rs / Hs * (1 - exp ((-Hs) * t / Cs))) :
    Cs * deriv (fun t ↦ Qs * Rs / Hs * (1 - exp ((-Hs) * t / Cs))) t = Qs * Rs - Hs * th := by
  subst eth
  have hder : HasDerivAt (fun t ↦ Qs * Rs / Hs * (1 - exp ((-Hs) * t / Cs))) _ t :=
    ((((hasDerivAt_id' _).const_mul (-Hs)).div_const Cs).exp.const_sub 1).const_mul (Qs * Rs / Hs)
  rw [hder.deriv]
  field_simp
  ring

/-- At the time t = hs/Rs, when the film is gone, the temperature rise (Qs·Rs/Hs)·(1 − exp(−Hs·t/Cs)) equals dTs = (Qs·Rs/Hs)·(1 − exp(−Hs·hs/(Cs·Rs))). -/
theorem temperature_rise_at_end_of_clean (Qs Rs Hs Cs hs dTs : ℝ) (hQs : 0 < Qs) (hRs : 0 < Rs) (hHs : 0 < Hs) (hCs : 0 < Cs)
    (hhs : 0 < hs) (edTs : dTs = Qs * Rs / Hs * (1 - exp ((-Hs) * hs / (Cs * Rs)))) :
    Qs * Rs / Hs * (1 - exp ((-Hs) * (hs / Rs) / Cs)) = dTs := by
  subst edTs
  ring

end WallTemperatureRiseDuringAnExothermic
